import Mathlib

/-!
# Write time of a storage capacitor charged through a transistor with a boosted wordline

An n-channel square-law transistor with constant threshold V_T connects a bitline held at V_DD to a storage node of constant capacitance sC. Its gate, the wordline, stands at V_PP, and the channel current alone charges the node. The transconductance factor is sb = μ·C_ox·W/L (mobility, gate capacitance per area, width over length), and sa = V_PP − V_DD − V_T is the overdrive at the bitline end.

The deficit, V_DD minus the node voltage, falls from sy0 to the tolerance sy; su is an intermediate deficit. The current is I(su) = sb·su·(sa + su/2), and the write time, the integral of sC/I from sy to sy0, is

T = sC/(sb·sa)·log(sy0·(sy + 2·sa)/(sy·(sy0 + 2·sa))).

The symbol sk is a factor multiplying the capacitance, to be compensated by changing the overdrive. All variables in the theorems are positive reals.
-/

open Real

namespace WriteTimeOfAStorageCapacitor

/-- The expression 1/(su·(sa + su/2)), which is sb divided by the current at deficit su, splits into the partial fractions (1/su − 1/(su + 2·sa))/sa. -/
theorem reciprocal_current_partial_fractions (sa su : ℝ) (hsa : 0 < sa) (hsu : 0 < su) :
    1 / (su * (sa + su / 2)) = (1 / su - 1 / (su + 2 * sa)) / sa := by
  field_simp
  ring

/-- The derivative of the write time T with respect to the tolerance sy equals −sC/I(sy), minus the capacitance divided by the current at that deficit. -/
theorem write_time_derivative_in_tolerance (sa sb sC sy sy0 : ℝ) (hsa : 0 < sa) (hsb : 0 < sb) (hsC : 0 < sC) (hsy : 0 < sy)
    (hsy0 : 0 < sy0) :
    deriv (fun sy ↦ sC / (sb * sa) * log (sy0 * (sy + 2 * sa) / (sy * (sy0 + 2 * sa)))) sy = (-sC) / (sb * sy * (sa + sy / 2)) := by
  have hder : HasDerivAt (fun sy ↦ sC / (sb * sa) * log (sy0 * (sy + 2 * sa) / (sy * (sy0 + 2 * sa)))) _ sy :=
    (((((hasDerivAt_id' _).add_const (2 * sa)).const_mul sy0).fun_div ((hasDerivAt_id' _).mul_const (sy0 + 2 * sa)) (by positivity)).log (by positivity)).const_mul (sC / (sb * sa))
  rw [hder.deriv]
  field_simp
  ring

/-- The derivative of the write time T with respect to the overdrive sa, multiplied by −sa, equals T − (2·sC/sb)·(1/(sy + 2·sa) − 1/(sy0 + 2·sa)). -/
theorem write_time_sensitivity_to_overdrive (sa sb sC sy sy0 : ℝ) (hsa : 0 < sa) (hsb : 0 < sb) (hsC : 0 < sC) (hsy : 0 < sy)
    (hsy0 : 0 < sy0) :
    (-sa) * deriv (fun sa ↦ sC / (sb * sa) * log (sy0 * (sy + 2 * sa) / (sy * (sy0 + 2 * sa)))) sa = sC / (sb * sa) * log (sy0 * (sy + 2 * sa) / (sy * (sy0 + 2 * sa))) - 2 * sC / sb * (1 / (sy + 2 * sa) - 1 / (sy0 + 2 * sa)) := by
  have hder : HasDerivAt (fun sa ↦ sC / (sb * sa) * log (sy0 * (sy + 2 * sa) / (sy * (sy0 + 2 * sa)))) _ sa :=
    ((hasDerivAt_const _ sC).fun_div ((hasDerivAt_id' _).const_mul sb) (by positivity)).fun_mul ((((((hasDerivAt_id' _).const_mul 2).const_add sy).const_mul sy0).fun_div ((((hasDerivAt_id' _).const_mul 2).const_add sy0).const_mul sy) (by positivity)).log (by positivity))
  rw [hder.deriv]
  field_simp
  ring

/-- For the new overdrive a′ = sa + (sk − 1)·(sa + su/2), with 2·a′ + su nonzero, the ratio (2·sa + su)/(2·a′ + su) of the old to the new current at deficit su equals 1/sk. -/
theorem current_ratio_for_adjusted_overdrive (sa su sk : ℝ) (hsa : 0 < sa) (hsu : 0 < su) (hsk : 0 < sk)
    (hne : 2 * (sa + (sk - 1) * (sa + su / 2)) + su ≠ 0) :
    (2 * sa + su) / (2 * (sa + (sk - 1) * (sa + su / 2)) + su) = 1 / sk := by
  grind

end WriteTimeOfAStorageCapacitor
